import Mathlib

/-!
# Brueckner doubles for two electrons in two orbitals: multiplier equations and Lagrangian

Two electrons occupy real orthonormal orbitals 1 (occupied in the reference) and 2 (virtual), mixed by an angle θ. With one-electron integrals h and Coulomb integrals (pq|rs), put K = (12|12), f = h₁₂ + (12|11), g = h₁₂ + (12|22). E₀ and E_D are the energies of the reference and doubly excited determinants; Δ = E_D − E₀. The Brueckner coupled-cluster doubles Lagrangian is L = E₀ + Kt + λ(K + Δt − Kt²) + z(f + gt), with doubles amplitude t. Stationarity in t and θ gives two linear equations for the multipliers λ and z, using dE₀/dθ = 4f, dE_D/dθ = −4g, dK/dθ = 2(g − f). At a Brueckner solution f = −gt and Δ = K(t² − 1)/t. In the theorems yt is t, yk is K, yg is g, ya is E₀ and yb is E_D.
-/

open Real

namespace BruecknerDoublesForTwoElectronsIn

/-- For positive K and t, substituting Δ = K(t² − 1)/t into Δ − 2Kt, the coefficient of λ in the stationarity condition for t, gives −(1 + t²)K/t. -/
theorem doubles_residual_amplitude_derivative_at_solution (yk yt : ℝ) (hyk : 0 < yk) (hyt : 0 < yt) :
    yk * (yt ^ 2 - 1) / yt - 2 * yk * yt = (-(1 + yt ^ 2)) * yk / yt := by
  field_simp
  ring

/-- For positive g and t, substituting the Brueckner condition f = −gt into 2(g − f)(1 − t²) − 4(f + g)t, the coefficient of λ in the stationarity condition for θ, gives 2g(1 − t)(1 + t²). -/
theorem doubles_residual_angle_derivative_at_brueckner_orbitals (yg yt : ℝ) (hyg : 0 < yg) (hyt : 0 < yt) :
    2 * (yg - (-yg) * yt) * (1 - yt ^ 2) - 4 * ((-yg) * yt + yg) * yt = 2 * yg * (1 - yt) * (1 + yt ^ 2) := by
  ring

/-- For positive g and t, substituting the Brueckner condition f = −gt into −[4f + 2(g − f)t], the right side of the stationarity condition for θ, gives 2g(1 − t)t. -/
theorem negative_energy_angle_derivative_at_brueckner_orbitals (yg yt : ℝ) (hyg : 0 < yg) (hyt : 0 < yt) :
    -(4 * ((-yg) * yt) + 2 * (yg - (-yg) * yt) * yt) = 2 * yg * (1 - yt) * yt := by
  ring

/-- For positive E₀, E_D, K and t, the Lagrangian with z = 0 and λ = t/(1 + t²) equals (1 − w)E₀ + wE_D + 2λK, where w = t²/(1 + t²). -/
theorem lagrangian_as_weighted_determinant_energies_plus_coupling (ya yb yk yt : ℝ) (hya : 0 < ya) (hyb : 0 < yb) (hyk : 0 < yk) (hyt : 0 < yt) :
    ya + yk * yt + yt / (1 + yt ^ 2) * (yk + (yb - ya) * yt - yk * yt ^ 2) = (1 - yt ^ 2 / (1 + yt ^ 2)) * ya + yt ^ 2 / (1 + yt ^ 2) * yb + 2 * yt / (1 + yt ^ 2) * yk := by
  field_simp
  ring

end BruecknerDoublesForTwoElectronsIn
